import Mathlib

/-!
# Coexistence of two metal borides in a boriding gas

Two stoichiometric borides MBₘ and MBₙ of one metal M exchange boron with an ideal gas by BCl₃ + 3/2 H₂ = B + 3 HCl. Their formation Gibbs energies per mole of metal atoms are u and v; m and n are their boron contents per metal atom, and x is that of a mixture of the two. At coexistence, the boron potential relative to the boron reference is (v − u)/(n − m). For a third boride, j is the boron content and w the formation energy. In the change of boron reference, w is instead the standard Gibbs energy of the gas reaction, and d is the rise in the reference potential. For the temperature dependence, t is the temperature, and a Gibbs energy has enthalpy h0 + c1·t and entropy s0 + c1·log t. All these symbols are taken as positive, with n ≠ m.
-/

open Real

namespace CoexistenceOfTwoMetalBoridesIn

/-- The derivative of the formation energy of a two-boride mixture with respect to its boron content x is (v − u)/(n − m). -/
theorem deriv_mixture_formation_energy (x m n u v : ℝ) (hx : 0 < x) (hm : 0 < m) (hn : 0 < n) (hu : 0 < u) (hv : 0 < v)
    (hne : n - m ≠ 0) :
    deriv (fun x ↦ ((n - x) * u + (x - m) * v) / (n - m)) x = (v - u) / (n - m) := by
  have hder : HasDerivAt (fun x ↦ ((n - x) * u + (x - m) * v) / (n - m)) _ x :=
    ((((hasDerivAt_id' _).const_sub n).mul_const u).fun_add (((hasDerivAt_id' _).sub_const m).mul_const v)).div_const (n - m)
  rw [hder.deriv]
  ring

/-- Each boride is assigned its formation energy minus its boron content times the boron potential at coexistence. The difference in this quantity between the third boride and MBₘ equals the height of the third boride's formation energy above the straight line through MBₘ and MBₙ. -/
theorem third_boride_energy_difference_eq_height_above_line (m n u v w j : ℝ) (hm : 0 < m) (hn : 0 < n) (hu : 0 < u) (hv : 0 < v) (hw : 0 < w)
    (hj : 0 < j) (hne : n - m ≠ 0) :
    w - j * (v - u) / (n - m) - (u - m * (v - u) / (n - m)) = w - (u + (j - m) * (v - u) / (n - m)) := by
  ring

/-- Raising the boron reference potential by d lowers the formation energies by m·d and n·d and raises the reaction energy w by d. The sum (v − u)/(n − m) + w keeps its value. -/
theorem boundary_gas_condition_independent_of_boron_reference (m n u v w d : ℝ) (hm : 0 < m) (hn : 0 < n) (hu : 0 < u) (hv : 0 < v) (hw : 0 < w)
    (hd : 0 < d) (hne : n - m ≠ 0) :
    (v - n * d - (u - m * d)) / (n - m) + (w + d) = (v - u) / (n - m) + w := by
  field_simp
  ring

/-- For a Gibbs energy G = h0 + c1·t − c1·t·log t − s0·t, the product of −t² and the derivative of G/t with respect to temperature is the enthalpy h0 + c1·t. -/
theorem gibbs_helmholtz_for_linear_enthalpy (t h0 c1 s0 : ℝ) (ht : 0 < t) (hh0 : 0 < h0) (hc1 : 0 < c1) (hs0 : 0 < s0) :
    (-t ^ 2) * deriv (fun t ↦ (h0 + c1 * t - c1 * t * log t - s0 * t) / t) t = h0 + c1 * t := by
  have hder : HasDerivAt (fun t ↦ (h0 + c1 * t - c1 * t * log t - s0 * t) / t) _ t :=
    (((((hasDerivAt_id' _).const_mul c1).const_add h0).fun_sub (((hasDerivAt_id' _).const_mul c1).fun_mul ((hasDerivAt_id' _).log (by positivity)))).fun_sub ((hasDerivAt_id' _).const_mul s0)).fun_div (hasDerivAt_id' _) (by positivity)
  rw [hder.deriv]
  field_simp
  ring

end CoexistenceOfTwoMetalBoridesIn
